import Mathlib

/-!
# Even–odd crossover and quasiparticle numbers of a superconducting island

A BCS island in equilibrium has fixed gap Δ ≫ k_BT and densely spaced levels. Its quasiparticle modes, of energy E_j, have weights y_j = exp(−E_j/k_BT). The partition functions for even and odd electron number are C cosh S and C sinh S, with S = Σ artanh y_j and C = Π √(1 − y_j²).

To leading order, S is S₀ ∝ √T exp(−Δ/k_BT), and S₀ = 1 defines the crossover temperature T*. In the first theorem, t is T/T* and xv is Δ/k_BT*, so S₀ = √t exp(xv (1 − 1/t)).

In the other two, s is S and t is a factor multiplying every y_j. To first order in the y_j, the partition functions Z become cosh(t s) and sinh(t s). The mean quasiparticle number is t ∂(ln Z)/∂t at t = 1.
-/

open Real

namespace EvenOddCrossoverAndQuasiparticleNumbers

/-- For xv > 0, the derivative of ln S₀ with respect to the reduced temperature t = T/T* equals xv + 1/2 at the crossover t = 1. -/
theorem log_slope_of_leading_term_at_crossover (xv : ℝ) (hxv : 0 < xv) :
    deriv (fun t ↦ log (√t * exp (xv * (1 - 1 / t)))) 1 = xv + 1 / 2 := by
  have hder : HasDerivAt (fun t ↦ log (√t * exp (xv * (1 - 1 / t)))) _ 1 :=
    (((hasDerivAt_id' _).sqrt (by positivity)).fun_mul ((((hasDerivAt_const _ 1).fun_div (hasDerivAt_id' _) (by positivity)).const_sub 1).const_mul xv).exp).log (by positivity)
  rw [hder.deriv]
  field_simp
  ring

/-- For the first-order even partition function Z = cosh(t s) with s > 0, the mean quasiparticle number t ∂(ln Z)/∂t at t = 1 equals s tanh s. -/
theorem even_sector_mean_quasiparticle_number (s : ℝ) (hs : 0 < s) :
    1 * deriv (fun t ↦ log (cosh (t * s))) 1 = s * tanh s := by
  have hder : HasDerivAt (fun t ↦ log (cosh (t * s))) _ 1 :=
    ((hasDerivAt_id' _).mul_const s).cosh.log (by positivity)
  rw [hder.deriv]
  rw [Real.tanh_eq_sinh_div_cosh]
  field_simp

/-- For the first-order odd partition function Z = sinh(t s) with s > 0, the mean quasiparticle number t ∂(ln Z)/∂t at t = 1 equals s / tanh s. -/
theorem odd_sector_mean_quasiparticle_number (s : ℝ) (hs : 0 < s) :
    1 * deriv (fun t ↦ log (sinh (t * s))) 1 = s / tanh s := by
  have hder : HasDerivAt (fun t ↦ log (sinh (t * s))) _ 1 :=
    ((hasDerivAt_id' _).mul_const s).sinh.log (by positivity)
  rw [hder.deriv]
  rw [Real.tanh_eq_sinh_div_cosh]
  field_simp

end EvenOddCrossoverAndQuasiparticleNumbers
